import Mathlib

/-!
# Delay of an SRAM replica bitline: response to cell currents and inverter threshold

An SRAM replica bitline, a linear capacitor precharged to the supply voltage Vs, is discharged by parallel cells with constant currents until an inverter switches, nominally at Vs/2. The delay is the removed charge q0 divided by the summed current. The mean cell current is imean, and i1 is the current of one cell.

In the splitting of the delay, x is the fractional deviation of the summed current from its mean, so 1/(1+x) is the delay divided by its nominal value. In the threshold theorem, x is instead the offset of the switching voltage from Vs/2.

A replica chain has Ms stages of v cells each. The standard deviation of a cell current divided by its mean is w, and rho is the correlation coefficient of every pair of cells. The theorems take all their parameters, including x, to be positive.
-/

open Real

namespace DelayOfAnSramReplicaBitline

/-- For a positive fractional deviation x of the summed current, the relative delay 1/(1+x) equals the linear part 1 − x plus the remainder x²/(1+x). -/
theorem relative_delay_eq_linear_part_add_remainder (x : ℝ) (hx : 0 < x) :
    1 / (1 + x) = 1 - x + x ^ 2 / (1 + x) := by
  field_simp
  ring

/-- For a line discharged by three cells, the derivative of the delay with respect to one cell's current, with all three at the mean current, is minus the nominal delay q0/(3·imean) divided by the total current 3·imean. -/
theorem three_cell_delay_deriv_wrt_one_cell_current (q0 imean : ℝ) (hq0 : 0 < q0) (himean : 0 < imean) :
    deriv (fun i1 ↦ q0 / (i1 + imean + imean)) imean = (-(q0 / (3 * imean))) / (3 * imean) := by
  have hder : HasDerivAt (fun i1 ↦ q0 / (i1 + imean + imean)) _ imean :=
    (hasDerivAt_const _ q0).fun_div (((hasDerivAt_id' _).add_const imean).add_const imean) (by positivity)
  rw [hder.deriv]
  ring

/-- In the variance of the average fractional current deviation of N = v·Ms cells, the N diagonal terms w² and the N(N − 1) off-diagonal terms rho·w², summed and divided by N², equal w²·(rho + (1 − rho)/N). -/
theorem correlated_cell_variance_sum_simplifies (w Ms v rho : ℝ) (hw : 0 < w) (hMs : 0 < Ms) (hv : 0 < v) (hrho : 0 < rho) :
    (v * Ms * w ^ 2 + v * Ms * (v * Ms - 1) * rho * w ^ 2) / (v * Ms) ^ 2 = w ^ 2 * (rho + (1 - rho) / (v * Ms)) := by
  field_simp
  ring

/-- The voltage drop from Vs to the switching point Vs/2 + x, divided by the nominal drop Vs/2, has the derivative −2/Vs with respect to the offset x, for positive x. -/
theorem relative_swing_deriv_wrt_threshold_offset (x Vs : ℝ) (hx : 0 < x) (hVs : 0 < Vs) :
    deriv (fun x ↦ (Vs - (Vs / 2 + x)) / (Vs / 2)) x = (-2) / Vs := by
  have hder : HasDerivAt (fun x ↦ (Vs - (Vs / 2 + x)) / (Vs / 2)) _ x :=
    (((hasDerivAt_id' _).const_add (Vs / 2)).const_sub Vs).div_const (Vs / 2)
  rw [hder.deriv]
  ring

end DelayOfAnSramReplicaBitline
